import Mathlib

/-!
# Ternary diffusion coefficients from two crossing composition paths

Two diffusion couples of a Cu–Ni–Sn solid solution start as composition steps at x₀ and are annealed isothermally for the same time tau. The total number density is constant, the ends keep their initial compositions, and fluxes refer to the frame of these ends. The two composition paths cross at one composition. There, y1 and y2 are the gradients ∂c₁/∂x and ∂c₂/∂x of the atom fractions of Ni (1) and Sn (2) in the first couple; z1 and z2 are those in the second. For one chosen component i, ya and za are the integrals of (x − x₀) ∂cᵢ/∂x over x from −∞ to the crossing composition in the first and second couple. K1 and K2 are the coefficients Dᵢ₁ and Dᵢ₂ in Jᵢ = −Dᵢ₁ ∂c₁/∂x − Dᵢ₂ ∂c₂/∂x, where Jᵢ is the flux divided by the total number density.
-/

open Real

namespace TernaryDiffusionCoefficientsFromTwoCrossing

/-- The values of K1 and K2 given by the two-couple formulas satisfy the flux equation of the first couple, y1·K1 + y2·K2 = −ya/(2·tau). -/
theorem coefficients_satisfy_first_couple_flux_equation (y1 y2 z1 z2 ya za tau K1 K2 : ℝ) (hy1 : 0 < y1) (hy2 : 0 < y2) (hz1 : 0 < z1)
    (hz2 : 0 < z2) (hya : 0 < ya) (hza : 0 < za) (htau : 0 < tau)
    (hne : 2 * tau * (y1 * z2 - y2 * z1) ≠ 0)
    (eK1 : K1 = (y2 * za - z2 * ya) / (2 * tau * (y1 * z2 - y2 * z1)))
    (eK2 : K2 = (z1 * ya - y1 * za) / (2 * tau * (y1 * z2 - y2 * z1))) :
    y1 * K1 + y2 * K2 = (-ya) / (2 * tau) := by
  subst eK2 eK1
  grind

/-- The values of K1 and K2 given by the two-couple formulas satisfy the flux equation of the second couple, z1·K1 + z2·K2 = −za/(2·tau). -/
theorem coefficients_satisfy_second_couple_flux_equation (y1 y2 z1 z2 ya za tau K1 K2 : ℝ) (hy1 : 0 < y1) (hy2 : 0 < y2) (hz1 : 0 < z1)
    (hz2 : 0 < z2) (hya : 0 < ya) (hza : 0 < za) (htau : 0 < tau)
    (hne : 2 * tau * (y1 * z2 - y2 * z1) ≠ 0)
    (eK1 : K1 = (y2 * za - z2 * ya) / (2 * tau * (y1 * z2 - y2 * z1)))
    (eK2 : K2 = (z1 * ya - y1 * za) / (2 * tau * (y1 * z2 - y2 * z1))) :
    z1 * K1 + z2 * K2 = (-za) / (2 * tau) := by
  subst eK2 eK1
  grind

/-- When the Sn gradient of the first couple is zero at the crossing, the two-couple formula for Dᵢ₁ reduces to −ya/(2·tau·y1), which contains only data of the first couple. -/
theorem ni_gradient_coefficient_at_zero_sn_gradient (y1 z1 z2 ya za tau : ℝ) (hy1 : 0 < y1) (hz1 : 0 < z1) (hz2 : 0 < z2) (hya : 0 < ya)
    (hza : 0 < za) (htau : 0 < tau) (hne : 2 * tau * (y1 * z2 - 0 * z1) ≠ 0) :
    (0 * za - z2 * ya) / (2 * tau * (y1 * z2 - 0 * z1)) = (-ya) / (2 * tau * y1) := by
  field_simp
  ring

end TernaryDiffusionCoefficientsFromTwoCrossing
